import Mathlib

/-!
# Current through two back-to-back Schottky contacts

Two metal contacts on one piece of n-type semiconductor form Schottky barriers facing in opposite directions. In steady state the same current passes both. The barriers are taken as ideal (ideality factor 1, saturation currents independent of voltage), with no leakage path around them and no ohmic voltage drop in the semiconductor.

The saturation currents of contacts 1 and 2 are a and b, both positive. The reduced bias is v = qV/kT, where V is the potential of metal 1 minus that of metal 2, q the elementary charge, k the Boltzmann constant and T the temperature. Here v > 0, so contact 1 is forward biased and contact 2 reverse biased. The current cur counts as positive when it flows from contact 1 through the semiconductor to contact 2.
-/

open Real

namespace CurrentThroughTwoBackToBack

/-- The closed formula for the current satisfies the equation obtained by eliminating the two contact voltages from the diode laws of the contacts. -/
theorem current_formula_satisfies_contact_matching (a b v cur : ℝ) (ha : 0 < a) (hb : 0 < b) (hv : 0 < v)
    (ecur : cur = a * b * (1 - exp (-v)) / (a + b * exp (-v))) :
    b * (1 - exp (-v) * (1 + cur / a)) = cur := by
  subst ecur
  field_simp
  ring

/-- The formula for the current can be rewritten with exp(v) in place of exp(−v). -/
theorem current_eq_form_with_exp_pos_bias (a b v cur : ℝ) (ha : 0 < a) (hb : 0 < b) (hv : 0 < v)
    (ecur : cur = a * b * (1 - exp (-v)) / (a + b * exp (-v))) :
    cur = a * b * (exp v - 1) / (a * exp v + b) := by
  subst ecur
  simp only [Real.exp_add, Real.exp_sub, Real.exp_neg]
  field_simp

/-- The derivative of the current with respect to the reduced bias v, at fixed saturation currents, is a b (a + b) exp(−v) / (a + b exp(−v))². -/
theorem deriv_current_wrt_reduced_bias (a b v : ℝ) (ha : 0 < a) (hb : 0 < b) (hv : 0 < v) :
    deriv (fun v ↦ a * b * (1 - exp (-v)) / (a + b * exp (-v))) v = a * b * (a + b) * exp (-v) / (a + b * exp (-v)) ^ 2 := by
  have hder : HasDerivAt (fun v ↦ a * b * (1 - exp (-v)) / (a + b * exp (-v))) _ v :=
    (((hasDerivAt_id' _).fun_neg.exp.const_sub 1).const_mul (a * b)).fun_div (((hasDerivAt_id' _).fun_neg.exp.const_mul b).const_add a) (by positivity)
  rw [hder.deriv]
  ring

/-- The fractional increase that would take the current up to the saturation current of the reverse-biased contact 2 is exp(−v) (a + b) / (a (1 − exp(−v))). -/
theorem fractional_rise_to_saturation_current (a b v cur : ℝ) (ha : 0 < a) (hb : 0 < b) (hv : 0 < v) (hne : cur ≠ 0)
    (hne1 : a * (1 - exp (-v)) ≠ 0)
    (ecur : cur = a * b * (1 - exp (-v)) / (a + b * exp (-v))) :
    b / cur - 1 = exp (-v) * (a + b) / (a * (1 - exp (-v))) := by
  subst ecur
  grind

end CurrentThroughTwoBackToBack
